import Mathlib

/-!
# Lindemann curve and strong-collision rate for two reactive energies

A molecule in a bath gas dissociates in a steady state. Collisions occur at the frequency w, and each one redraws the molecule's energy from the thermal distribution. Fresh molecules enter only at unreactive energies. The molecule has two reactive energies, with microcanonical dissociation rates k2 and k3 and thermal fractions f2 and f3. A reactive energy with rate k contributes w·k/(w + k) per unit thermal fraction to the unimolecular rate constant, which is called the strong-collision rate.

The total reactive fraction is th2 = f2 + f3. The high-pressure rate constant is ki2 = f2·k2 + f3·k3, and the low-pressure rate is w·th2. The Lindemann rate built from these two limits is w·th2·ki2/(w·th2 + ki2). The mean microcanonical rate of thermally distributed molecules at the reactive energies is kp2 = ki2/th2.
-/

open Real

namespace LindemannCurveAndStrongCollisionRate

/-- The derivative of the rate contribution w·k2/(w + k2) with respect to the microcanonical rate k2, at fixed collision frequency w, is w²/(w + k2)². -/
theorem deriv_rate_contribution_wrt_microcanonical_rate (w k2 : ℝ) (hw : 0 < w) (hk2 : 0 < k2) :
    deriv (fun k2 ↦ w * k2 / (w + k2)) k2 = w ^ 2 / (w + k2) ^ 2 := by
  have hder : HasDerivAt (fun k2 ↦ w * k2 / (w + k2)) _ k2 :=
    ((hasDerivAt_id' _).const_mul w).fun_div ((hasDerivAt_id' _).const_add w) (by positivity)
  rw [hder.deriv]
  ring

/-- The line through the rate contribution at k3 with slope w²/(w + k3)² differs from the contribution at k2 by w²(k2 − k3)²/((w + k3)²(w + k2)). -/
theorem tangent_sub_rate_contribution_eq (w k2 k3 : ℝ) (hw : 0 < w) (hk2 : 0 < k2) (hk3 : 0 < k3) :
    w * k3 / (w + k3) + w ^ 2 / (w + k3) ^ 2 * (k2 - k3) - w * k2 / (w + k2) = w ^ 2 * (k2 - k3) ^ 2 / ((w + k3) ^ 2 * (w + k2)) := by
  field_simp
  ring

/-- For two reactive energies, the Lindemann rate minus the strong-collision rate equals w²/(w + kp2)² times a sum over the two energies. Each term is the thermal fraction times the squared deviation of the microcanonical rate from its mean kp2, divided by the sum of w and that microcanonical rate. -/
theorem lindemann_sub_strong_collision_rate_eq (w k2 k3 f2 f3 ki2 th2 kp2 : ℝ) (hw : 0 < w) (hk2 : 0 < k2) (hk3 : 0 < k3) (hf2 : 0 < f2)
    (hf3 : 0 < f3) (eki2 : ki2 = f2 * k2 + f3 * k3) (eth2 : th2 = f2 + f3)
    (ekp2 : kp2 = ki2 / th2) :
    w * th2 * ki2 / (w * th2 + ki2) - f2 * w * k2 / (w + k2) - f3 * w * k3 / (w + k3) = w ^ 2 / (w + kp2) ^ 2 * (f2 * (k2 - kp2) ^ 2 / (w + k2) + f3 * (k3 - kp2) ^ 2 / (w + k3)) := by
  subst ekp2 eth2 eki2
  field_simp
  ring

end LindemannCurveAndStrongCollisionRate
